import Mathlib

/-!
# Ground-state energy and current factor for Dirac 1s orbitals in a two-electron ion

Two electrons occupy the Dirac 1s level of a fixed point nucleus, with their mutual interaction neglected. Atomic units are used. Zs is the nuclear charge Z, xs is ξ = Zα with α the fine-structure constant, g is γ = √(1 − ξ²), and cs is the speed of light c = Z/ξ.

The orbital has upper component f(r)χ and lower component iλf(r)(σ·n)χ, where f is a real radial function, χ a constant normalised spinor, σ the Pauli matrices and n the radial unit vector. The constant λ = ξ/(1 + γ) is written ls.

The following are taken as given. Each electron has energy γc², so the pair has energy 2c²(γ − 1) without its rest energy. The orbital's density is ρ = (1 + λ²)f², and its current divided by c, as a spin matrix, is j = 2λf² σ × n.
-/

open Real

namespace GroundStateEnergyAndCurrentFactor

/-- For Z > 0, γ > 0, ξ = √(1 − γ²) ≠ 0 and c = Z/ξ, the unperturbed energy 2c²(γ − 1) of the two 1s electrons equals −2Z²/(1 + γ). -/
theorem unperturbed_pair_energy_in_terms_of_nuclear_charge (g Zs xs cs : ℝ) (hg : 0 < g) (hZs : 0 < Zs) (hne : xs ≠ 0) (exs : xs = √(1 - g ^ 2))
    (ecs : cs = Zs / xs) :
    2 * cs ^ 2 * (g - 1) = (-2) * Zs ^ 2 / (1 + g) := by
  subst ecs exs
  grind

/-- For γ > 0, ξ = √(1 − γ²) and λ = ξ/(1 + γ), the factor 2λ/(1 + λ²), which multiplies ρ σ × n in the 1s current j, equals ξ. -/
theorem current_to_density_factor_eq_z_alpha (g xs ls : ℝ) (hg : 0 < g) (hne : 1 + ls ^ 2 ≠ 0) (exs : xs = √(1 - g ^ 2))
    (els : ls = xs / (1 + g)) :
    2 * ls / (1 + ls ^ 2) = xs := by
  subst els exs
  grind

end GroundStateEnergyAndCurrentFactor
